import Mathlib

/-!
# Charge response and spin instability of the half-filled Hubbard model with slave bosons

The half-filled Hubbard model with repulsion U and a symmetric density of states is treated with spin-rotation-invariant slave bosons, expanded to second order about the paramagnetic saddle point at zero temperature. N₀ is the bare density of states at the Fermi level and ε₀ < 0 the kinetic energy at U = 0, both per site for both spins. In the theorems, uu is u = U/(8|ε₀|), with 0 ≤ u < 1 in the metal; pp and pb both denote the band-shape parameter p = 2|ε₀|N₀.

Taken as given are the quasiparticle density of states N* = N₀/(1 − u²) and the Landau parameters F₀ˢ = p[1/(1 − u)² − 1] and F₀ᵃ = −p[1 − 1/(1 + u)²]. The charge response, the derivative of density with respect to chemical potential, is N*/(1 + F₀ˢ). The spin stiffness is proportional to 1 + F₀ᵃ.
-/

open Real

namespace ChargeResponseAndSpinInstabilityOf

/-- For positive u and p and nonzero denominators, the charge response divided by N₀, namely 1/[(1 − u²)(1 + F₀ˢ)], equals (1 − u)/[(1 + u)(p + (1 − p)(1 − u)²)]. -/
theorem charge_response_closed_form (uu pp : ℝ) (huu : 0 < uu) (hpp : 0 < pp)
    (hne : (1 - uu ^ 2) * (1 + pp * (1 / (1 - uu) ^ 2 - 1)) ≠ 0) (hne1 : (1 - uu) ^ 2 ≠ 0)
    (hne2 : (1 + uu) * (pp + (1 - pp) * (1 - uu) ^ 2) ≠ 0) :
    1 / ((1 - uu ^ 2) * (1 + pp * (1 / (1 - uu) ^ 2 - 1))) = (1 - uu) / ((1 + uu) * (pp + (1 - pp) * (1 - uu) ^ 2)) := by
  grind

/-- For p > 1, as the hypotheses require, the expression −F₀ᵃ = p[1 − 1/(1 + u)²] equals 1 at u = √(p/(p − 1)) − 1, so 1 + F₀ᵃ is zero there. -/
theorem spin_stiffness_vanishes_at_threshold (pb : ℝ) (hpb : 0 < pb) (hne : (1 + (√(pb / (pb - 1)) - 1)) ^ 2 ≠ 0) (hne1 : pb - 1 ≠ 0) :
    pb * (1 - 1 / (1 + (√(pb / (pb - 1)) - 1)) ^ 2) = 1 := by
  grind

end ChargeResponseAndSpinInstabilityOf
